import Mathlib

/-!
# Depolarization ratio and excitation profiles of a Herzberg–Teller resonance Raman line

Randomly oriented molecules scatter linearly polarized light of photon energy E_L into the Stokes fundamental of an undisplaced harmonic mode with quantum w in both electronic states. The transition dipole is M+M′Q (Q dimensionless), with M′ perpendicular to M. Keeping only the resonant term leaves two amplitudes, a = 1/(E₀₀−E_L−i·Gm) and b = 1/(E₀₀+w−E_L−i·Gm), where E₀₀ is the 0–0 energy and Gm the levels' half width at half maximum.

The detuning from the midpoint of the two resonances is x = E_L−E₀₀−w/2; Dn = 1/|ab|² and p0 = Gm²+w²/4. Jpar, Jper and Jt are the parallel, perpendicular and total excitation profiles (orientation-averaged squared scattering amplitudes) in units of |M|²|M′|²/2. Both rho and r1 denote the depolarization ratio. In scaled form, d = (E_L−E₀₀)/Gm and u = w/Gm; ar, ai and br, bi are the real and imaginary parts of Gm·a and Gm·b.
-/

open Real

namespace DepolarizationRatioAndExcitationProfilesOf

/-- For the two resonant amplitudes, the depolarization ratio 3/4 + 5|a − b|²/(4|a + b|²) equals 3/4 + 5u²/(16((d − u/2)² + 1)). Its excess over 3/4 is a Lorentzian centred midway between the 0–0 and 0–1 resonances. -/
theorem depolarization_ratio_from_amplitudes_is_lorentzian (d u ai ar bi br r1 : ℝ) (hu : 0 < u) (hne : d ^ 2 + 1 ≠ 0) (hne1 : (u - d) ^ 2 + 1 ≠ 0)
    (hne2 : 16 * ((d - u / 2) ^ 2 + 1) ≠ 0) (hne3 : 4 * ((ar + br) ^ 2 + (ai + bi) ^ 2) ≠ 0)
    (eai : ai = 1 / (d ^ 2 + 1)) (ear : ar = (-d) / (d ^ 2 + 1))
    (ebi : bi = 1 / ((u - d) ^ 2 + 1)) (ebr : br = (u - d) / ((u - d) ^ 2 + 1))
    (er1 : r1 = 3 / 4 + 5 * u ^ 2 / (16 * ((d - u / 2) ^ 2 + 1))) :
    3 / 4 + 5 * ((ar - br) ^ 2 + (ai - bi) ^ 2) / (4 * ((ar + br) ^ 2 + (ai + bi) ^ 2)) = r1 := by
  subst er1 ebr ebi ear eai
  field_simp
  ring

/-- On the 0–0 or the 0–1 resonance, where x² = (w/2)², the depolarization ratio 3/4 + 5w²/(16(x² + Gm²)) equals 2 − 5Gm²/(w² + 4Gm²). -/
theorem depolarization_ratio_on_resonance (w Gm : ℝ) (hw : 0 < w) (hGm : 0 < Gm) :
    3 / 4 + 5 * w ^ 2 / (16 * ((w / 2) ^ 2 + Gm ^ 2)) = 2 - 5 * Gm ^ 2 / (w ^ 2 + 4 * Gm ^ 2) := by
  field_simp
  ring

/-- The perpendicular profile (12(x² + Gm²) + 5w²)/(60Dn) divided by the parallel profile 4(x² + Gm²)/(15Dn) equals 3/4 + 5w²/(16(x² + Gm²)). -/
theorem ratio_of_profiles_eq_depolarization_ratio (x w Gm Dn Jpar Jper rho : ℝ) (hw : 0 < w) (hGm : 0 < Gm) (hne : 15 * Dn ≠ 0)
    (hne1 : 60 * Dn ≠ 0) (hne2 : 16 * (x ^ 2 + Gm ^ 2) ≠ 0) (hne3 : Jpar ≠ 0)
    (eDn : Dn = ((x + w / 2) ^ 2 + Gm ^ 2) * ((x - w / 2) ^ 2 + Gm ^ 2))
    (eJpar : Jpar = 4 * (x ^ 2 + Gm ^ 2) / (15 * Dn))
    (eJper : Jper = (12 * (x ^ 2 + Gm ^ 2) + 5 * w ^ 2) / (60 * Dn))
    (erho : rho = 3 / 4 + 5 * w ^ 2 / (16 * (x ^ 2 + Gm ^ 2))) :
    Jper / Jpar = rho := by
  subst erho eJper eJpar eDn
  field_simp
  ring

/-- The parallel profile plus twice the perpendicular profile equals (|a|² + |b|²)/3, a sum of two equally strong Lorentzians of half width Gm centred at x = −w/2 and x = w/2. -/
theorem total_profile_is_sum_of_two_lorentzians (x w Gm Dn Jpar Jper Jt : ℝ) (hw : 0 < w) (hGm : 0 < Gm) (hne : 15 * Dn ≠ 0)
    (hne1 : 60 * Dn ≠ 0) (hne2 : (x + w / 2) ^ 2 + Gm ^ 2 ≠ 0)
    (hne3 : (x - w / 2) ^ 2 + Gm ^ 2 ≠ 0)
    (eDn : Dn = ((x + w / 2) ^ 2 + Gm ^ 2) * ((x - w / 2) ^ 2 + Gm ^ 2))
    (eJpar : Jpar = 4 * (x ^ 2 + Gm ^ 2) / (15 * Dn))
    (eJper : Jper = (12 * (x ^ 2 + Gm ^ 2) + 5 * w ^ 2) / (60 * Dn))
    (eJt : Jt = (1 / ((x + w / 2) ^ 2 + Gm ^ 2) + 1 / ((x - w / 2) ^ 2 + Gm ^ 2)) / 3) :
    Jpar + 2 * Jper = Jt := by
  subst eJt eJper eJpar eDn
  field_simp
  ring

/-- With p = x² + p0, the total profile given by the two Lorentzians equals (2/3)/(p + w²·p0/p − w²). -/
theorem total_profile_as_single_fraction (x w Gm Jt p0 : ℝ) (hw : 0 < w) (hGm : 0 < Gm) (hne : (x + w / 2) ^ 2 + Gm ^ 2 ≠ 0)
    (hne1 : (x - w / 2) ^ 2 + Gm ^ 2 ≠ 0)
    (hne2 : x ^ 2 + p0 + w ^ 2 * p0 / (x ^ 2 + p0) - w ^ 2 ≠ 0) (hne3 : x ^ 2 + p0 ≠ 0)
    (eJt : Jt = (1 / ((x + w / 2) ^ 2 + Gm ^ 2) + 1 / ((x - w / 2) ^ 2 + Gm ^ 2)) / 3)
    (ep0 : p0 = Gm ^ 2 + w ^ 2 / 4) :
    Jt = 2 / 3 / (x ^ 2 + p0 + w ^ 2 * p0 / (x ^ 2 + p0) - w ^ 2) := by
  subst ep0 eJt
  grind

end DepolarizationRatioAndExcitationProfilesOf
